import Mathlib

/-!
# Electron probe current with spherical and chromatic aberration

An electron beam of uniform brightness Bs (current per area and solid angle) forms a spot of total diameter D. Angles are small, and the diameters of the source image and the aberration discs add in quadrature.

W is the kinetic energy of an electron and M its rest energy mc², so the squared momentum times c² is W(W + 2M).

al is the half-angle of the beam cone, and C is the coefficient of spherical aberration: a ray at angle θ crosses the axis a distance Cθ² in front of the paraxial focus. The target plane lies a distance zt in front of that focus.

k is the diameter of the chromatic disc divided by the half-angle. xs is the square of the best half-angle with both aberrations present, in units of (D/C)^(2/3), its value for spherical aberration alone.
-/

open Real

namespace ElectronProbeCurrentWithSphericalAnd

/-- The kinetic energy times the derivative of ln(W(W + 2M)) with respect to W equals (1 + W/M)/(1 + W/(2M)). This is the factor between a small relative change of energy and the relative change of squared momentum. -/
theorem log_derivative_of_squared_momentum (W M : ℝ) (hW : 0 < W) (hM : 0 < M) :
    W * deriv (fun W ↦ log (W * (W + 2 * M))) W = (1 + W / M) / (1 + W / (2 * M)) := by
  have hder : HasDerivAt (fun W ↦ log (W * (W + 2 * M))) _ W :=
    ((hasDerivAt_id' _).fun_mul ((hasDerivAt_id' _).add_const (2 * M))).log (by positivity)
  rw [hder.deriv]
  field_simp
  ring

/-- The factor between the relative changes of energy and squared momentum can also be written as 1 + W/(W + 2M). -/
theorem momentum_energy_factor_eq_one_add (W M : ℝ) (hW : 0 < W) (hM : 0 < M) :
    (1 + W / M) / (1 + W / (2 * M)) = 1 + W / (W + 2 * M) := by
  field_simp
  ring

/-- The signed distance of the marginal ray from the axis, minus twice that of the ray at half its angle, is 3·C·al³/4 in the target plane, whatever the value of zt. -/
theorem marginal_ray_sub_twice_half_angle_ray (al C zt : ℝ) (hal : 0 < al) (hC : 0 < C) (hzt : 0 < zt) :
    (C * al ^ 2 - zt) * al - 2 * (C * (al / 2) ^ 2 - zt) * (al / 2) = 3 * C * al ^ 3 / 4 := by
  ring

/-- With only the source image and the chromatic disc in the spot, the current at the squared half-angle D²/(2k²) is π²·Bs·D⁴/(16k²). -/
theorem current_at_chromatic_best_angle (Bs D k : ℝ) (hBs : 0 < Bs) (hD : 0 < D) (hk : 0 < k) :
    π ^ 2 / 4 * Bs * (D ^ 2 * (D ^ 2 / (2 * k ^ 2)) - k ^ 2 * (D ^ 2 / (2 * k ^ 2)) ^ 2) = π ^ 2 * Bs * D ^ 4 / (16 * k ^ 2) := by
  field_simp
  ring

/-- With (1 − xs³)/(2xs) as the coefficient of the chromatic term, the scaled current for both aberrations together equals xs(2 + xs³)/4. -/
theorem scaled_current_at_combined_best_angle (xs : ℝ) (hxs : 0 < xs) :
    xs - (1 - xs ^ 3) / (2 * xs) * xs ^ 2 - xs ^ 4 / 4 = xs * (2 + xs ^ 3) / 4 := by
  field_simp
  ring

end ElectronProbeCurrentWithSphericalAnd
